import Mathlib

/-!
# Electron diffusion to the surface of a GaP photocathode

A thick p-type GaP crystal with a Cs-coated surface is illuminated. Each absorbed photon creates one electron, which diffuses and recombines in steady state with uniform diffusivity and lifetime. The bent-band zone at the surface is taken to have zero width, and the electron density vanishes deep in the crystal.

Here x is the depth below the surface, al the absorption coefficient, Dif the electron diffusivity, and Ld the diffusion length, √(diffusivity · lifetime). Sv is the velocity at which the surface takes up electrons, and Nph is the photon flux entering the crystal, (1 − reflectance) · incident flux. For a perfectly absorbing surface (Sv → ∞), the fraction of entering photons whose electrons are collected is al·Ld/(1 + al·Ld).
-/

open Real

namespace ElectronDiffusionToTheSurfaceOf

/-- For al·Ld ≠ 1, the stated electron density profile satisfies the boundary condition at the surface: the diffusivity times the density gradient equals the uptake velocity times the density there. -/
theorem electron_density_satisfies_surface_condition (al Ld Dif Sv Nph : ℝ) (hal : 0 < al) (hLd : 0 < Ld) (hDif : 0 < Dif) (hSv : 0 < Sv)
    (hNph : 0 < Nph) (hne : Dif * (1 - al ^ 2 * Ld ^ 2) ≠ 0) :
    Dif * deriv (fun x ↦ Nph * al * Ld ^ 2 / (Dif * (1 - al ^ 2 * Ld ^ 2)) * (exp ((-al) * x) - (Sv + Dif * al) / (Sv + Dif / Ld) * exp ((-x) / Ld))) 0 = Sv * (Nph * al * Ld ^ 2 / (Dif * (1 - al ^ 2 * Ld ^ 2)) * (exp ((-al) * 0) - (Sv + Dif * al) / (Sv + Dif / Ld) * exp ((-0) / Ld))) := by
  have hder : HasDerivAt (fun x ↦ Nph * al * Ld ^ 2 / (Dif * (1 - al ^ 2 * Ld ^ 2)) * (exp ((-al) * x) - (Sv + Dif * al) / (Sv + Dif / Ld) * exp ((-x) / Ld))) _ 0 :=
    (((hasDerivAt_id' _).const_mul (-al)).exp.fun_sub (((hasDerivAt_id' _).fun_neg.div_const Ld).exp.const_mul ((Sv + Dif * al) / (Sv + Dif / Ld)))).const_mul (Nph * al * Ld ^ 2 / (Dif * (1 - al ^ 2 * Ld ^ 2)))
  rw [hder.deriv]
  field_simp
  ring

/-- For a perfectly absorbing surface, the logarithmic derivative of the collected fraction with respect to the logarithm of the diffusion length, at fixed absorption coefficient, is 1/(1 + al·Ld). -/
theorem log_derivative_of_collected_fraction_wrt_diffusion_length (al Ld : ℝ) (hal : 0 < al) (hLd : 0 < Ld) :
    Ld * deriv (fun Ld ↦ log (al * Ld / (1 + al * Ld))) Ld = 1 / (1 + al * Ld) := by
  have hder : HasDerivAt (fun Ld ↦ log (al * Ld / (1 + al * Ld))) _ Ld :=
    (((hasDerivAt_id' _).const_mul al).fun_div (((hasDerivAt_id' _).const_mul al).const_add 1) (by positivity)).log (by positivity)
  rw [hder.deriv]
  field_simp
  ring

end ElectronDiffusionToTheSurfaceOf
